import Mathlib

/-!
# Conical intersections: angular minima of the radial slope and the evolute of an ellipse

Near a conical intersection with real two-state Hamiltonian H, the lower sheet has radial slope s_x·cos(th) + s_y·sin(th) − ww at polar angle th in the mass-scaled branching plane. Here (s_x, s_y) is the tilt, gs and hs are the lengths of the orthogonal gradients of (H₁₁−H₂₂)/2 and H₁₂, and ww = √(gs²cos²(th)+hs²sin²(th)). The auxiliary angle ph has cosine Cph = gs·cos(th)/ww and sine Sph = hs·sin(th)/ww. With aa = gs·s_x, bb = hs·s_y and D = gs²−hs², the slope is stationary off the axes where G = aa/cos(ph)−bb/sin(ph) equals D.

The point (px, py) = (gs·Cph, hs·Sph) lies on the ellipse with semi-axes gs and hs, whose outward normal there is (cos(th), sin(th)). Its evolute separates tilts giving two slope minima from tilts giving one. An evolute point has squared distance D²[u³/gs²+(1−u)³/hs²] from the origin, where u = cos²(ph).
-/

open Real

namespace ConicalIntersectionsAngularMinimaOfThe

/-- For positive aa, bb and ph, with sin(ph) and cos(ph) nonzero, the derivative of G = aa/cos(ph) − bb/sin(ph) with respect to ph is (aa·sin³(ph) + bb·cos³(ph))/(sin²(ph)·cos²(ph)). -/
theorem derivative_of_stationary_direction_function (aa bb ph : ℝ) (haa : 0 < aa) (hbb : 0 < bb) (hph : 0 < ph) (hne : cos ph ≠ 0)
    (hne1 : sin ph ≠ 0) (hne2 : (sin ph) ^ 2 * (cos ph) ^ 2 ≠ 0) :
    deriv (fun ph ↦ aa / cos ph - bb / sin ph) ph = (aa * (sin ph) ^ 3 + bb * (cos ph) ^ 3) / ((sin ph) ^ 2 * (cos ph) ^ 2) := by
  have hder : HasDerivAt (fun ph ↦ aa / cos ph - bb / sin ph) _ ph :=
    ((hasDerivAt_const _ aa).fun_div (hasDerivAt_id' _).cos hne).fun_sub ((hasDerivAt_const _ bb).fun_div (hasDerivAt_id' _).sin hne1)
  rw [hder.deriv]
  field_simp
  ring

/-- The scalar product of the ellipse point (px, py) with the unit normal (cos(th), sin(th)) equals ww. -/
theorem ellipse_point_projected_on_normal_eq_ww (gs hs th ww Cph px Sph py : ℝ) (hgs : 0 < gs) (hhs : 0 < hs) (hne : ww ≠ 0)
    (eww : ww = √(gs ^ 2 * (cos th) ^ 2 + hs ^ 2 * (sin th) ^ 2))
    (eCph : Cph = gs * cos th / ww) (epx : px = gs * Cph) (eSph : Sph = hs * sin th / ww)
    (epy : py = hs * Sph) :
    px * cos th + py * sin th = ww := by
  subst epy eSph epx eCph eww
  grind

/-- For positive gs and hs, the squared distance D²[u³/gs² + (1−u)³/hs²] of the evolute from the origin, evaluated at u = gs/(gs + hs), equals (gs − hs)². -/
theorem evolute_squared_distance_eq_squared_semiaxis_difference (gs hs : ℝ) (hgs : 0 < gs) (hhs : 0 < hs) :
    (gs ^ 2 - hs ^ 2) ^ 2 * ((gs / (gs + hs)) ^ 3 / gs ^ 2 + (1 - gs / (gs + hs)) ^ 3 / hs ^ 2) = (gs - hs) ^ 2 := by
  field_simp
  ring

end ConicalIntersectionsAngularMinimaOfThe
